import Mathlib

/-!
# Sensitivity of the electron–phonon coupling and impurity rate to cyclotron resonance data

In cyclotron resonance of a metal at angular frequency ω = 2πν, electron–phonon coupling λ raises the band mass m to m(1 + λ). The coupling is isotropic, with α²F = λ(Ω/ω_D)² up to the Debye cut-off ω_D = k_BΘ/ħ. Every collision removes the electron from resonance, and hν ≪ k_BT ≪ k_BΘ. The half-width in field, read from the wings of the line, is then w + qT³ at temperature T.

B is the resonance field, q the coefficient of T³ in the width, w the constant impurity part of the width, and k = hνΘ²/(24πζ(3)k_B). The difference B − kq is the resonance field of the bare band mass. The coupling is λ = kq/(B − kq), and the impurity scattering rate Γ₀ follows from Γ₀/ω = w/(B − kq).
-/

open Real

namespace SensitivityOfTheElectronPhononCoupling

/-- The derivative of the coupling λ = kq/(B − kq) with respect to the width coefficient q, at fixed resonance field B, is kB/(B − kq)². -/
theorem deriv_coupling_wrt_width_coefficient (B k q : ℝ) (hB : 0 < B) (hk : 0 < k) (hq : 0 < q) (hne : B - k * q ≠ 0)
    (hne1 : (B - k * q) ^ 2 ≠ 0) :
    deriv (fun q ↦ k * q / (B - k * q)) q = k * B / (B - k * q) ^ 2 := by
  have hder : HasDerivAt (fun q ↦ k * q / (B - k * q)) _ q :=
    ((hasDerivAt_id' _).const_mul k).fun_div (((hasDerivAt_id' _).const_mul k).const_sub B) hne
  rw [hder.deriv]
  ring

/-- The derivative of the coupling λ = kq/(B − kq) with respect to the resonance field B, at fixed width coefficient q, is −kq/(B − kq)². -/
theorem deriv_coupling_wrt_resonance_field (B k q : ℝ) (hB : 0 < B) (hk : 0 < k) (hq : 0 < q) (hne : B - k * q ≠ 0)
    (hne1 : (B - k * q) ^ 2 ≠ 0) :
    deriv (fun B ↦ k * q / (B - k * q)) B = (-k) * q / (B - k * q) ^ 2 := by
  have hder : HasDerivAt (fun B ↦ k * q / (B - k * q)) _ B :=
    (hasDerivAt_const _ (k * q)).fun_div ((hasDerivAt_id' _).sub_const (k * q)) hne
  rw [hder.deriv]
  ring

/-- The derivative of Γ₀/ω = w/(B − kq) with respect to the width coefficient q, at fixed resonance field B and impurity width w, is kw/(B − kq)². -/
theorem deriv_impurity_rate_over_frequency_wrt_width_coefficient (B k q w : ℝ) (hB : 0 < B) (hk : 0 < k) (hq : 0 < q) (hw : 0 < w) (hne : B - k * q ≠ 0)
    (hne1 : (B - k * q) ^ 2 ≠ 0) :
    deriv (fun q ↦ w / (B - k * q)) q = k * w / (B - k * q) ^ 2 := by
  have hder : HasDerivAt (fun q ↦ w / (B - k * q)) _ q :=
    (hasDerivAt_const _ w).fun_div (((hasDerivAt_id' _).const_mul k).const_sub B) hne
  rw [hder.deriv]
  ring

/-- The derivative of Γ₀/ω = w/(B − kq) with respect to the resonance field B, at fixed width coefficient q and impurity width w, is −w/(B − kq)². -/
theorem deriv_impurity_rate_over_frequency_wrt_resonance_field (B k q w : ℝ) (hB : 0 < B) (hk : 0 < k) (hq : 0 < q) (hw : 0 < w) (hne : B - k * q ≠ 0)
    (hne1 : (B - k * q) ^ 2 ≠ 0) :
    deriv (fun B ↦ w / (B - k * q)) B = (-w) / (B - k * q) ^ 2 := by
  have hder : HasDerivAt (fun B ↦ w / (B - k * q)) _ B :=
    (hasDerivAt_const _ w).fun_div ((hasDerivAt_id' _).sub_const (k * q)) hne
  rw [hder.deriv]
  ring

end SensitivityOfTheElectronPhononCoupling
